import Mathlib

/-!
# Electron density in an electronegative afterglow

The power of a pulsed electronegative plasma is switched off at time zero. While electrons remain, they are lost by attachment to the neutral gas and at the walls. There is no ionisation and no detachment, the plasma is quasi-neutral with singly charged ions, and negative ions do not reach the walls. All densities are volume averages.

t is the time since switch-off, nu the constant attachment rate per electron (an inverse time), and N0 the electron density at switch-off. S is the constant number of positive ions lost to the walls per unit volume and time, which equals the wall loss of electrons. prof is the electron density at time t, given by (N0 + S/nu)·exp(−nu·t) − S/nu.
-/

open Real

namespace ElectronDensityInAnElectronegativeAfterglow

/-- The electron density (N0 + S/nu)·exp(−nu·t) − S/nu satisfies the electron balance: its time derivative is minus the attachment loss nu·prof minus the wall loss S. -/
theorem electron_density_satisfies_balance (t nu N0 S prof : ℝ) (ht : 0 < t) (hnu : 0 < nu) (hN0 : 0 < N0) (hS : 0 < S)
    (eprof : prof = (N0 + S / nu) * exp ((-nu) * t) - S / nu) :
    deriv (fun t ↦ (N0 + S / nu) * exp ((-nu) * t) - S / nu) t = (-nu) * prof - S := by
  subst eprof
  have hder : HasDerivAt (fun t ↦ (N0 + S / nu) * exp ((-nu) * t) - S / nu) _ t :=
    (((hasDerivAt_id' _).const_mul (-nu)).exp.const_mul (N0 + S / nu)).sub_const (S / nu)
  rw [hder.deriv]
  field_simp
  ring

/-- At time zero, the expression for the electron density takes the initial value N0. -/
theorem electron_density_at_switch_off (nu N0 S : ℝ) (hnu : 0 < nu) (hN0 : 0 < N0) (hS : 0 < S) :
    (N0 + S / nu) * exp ((-nu) * 0) - S / nu = N0 := by
  norm_num

end ElectronDensityInAnElectronegativeAfterglow
